import Mathlib

/-!
# Mean loss of a Schottky rectifier and its stationary point

A Schottky rectifier carries the forward current density jf during a fraction du of each period and blocks the reverse voltage vr during the rest. Transport is ideal thermionic emission with a barrier independent of bias. The saturation current density js is set by the barrier height and varies with it, while jf, vr, du and the temperature are fixed. vt = k_B·T/q is the thermal voltage. The forward junction drop is vt·log(1 + jf/js), with log the natural logarithm, and since vr ≫ vt the reverse leakage current density is taken as js. The mean junction loss per contact area is the sum of the on-state and leakage losses, each weighted by its share of the period. The dimensionless loss parameter is x = du·vt/((1 − du)·vr). In terms of s = js/jf, the loss is stationary when s·(1 + s) = x.
-/

open Real

namespace MeanLossOfASchottkyRectifier

/-- The derivative of the mean junction loss with respect to the saturation current density js is (1 − du)·vr − du·vt·jf²/(js·(js + jf)). -/
theorem deriv_mean_loss_wrt_saturation_current (js jf vt vr du : ℝ) (hjs : 0 < js) (hjf : 0 < jf) (hvt : 0 < vt) (hvr : 0 < vr)
    (hdu : 0 < du) :
    deriv (fun js ↦ du * jf * vt * log (1 + jf / js) + (1 - du) * vr * js) js = (1 - du) * vr - du * vt * jf ^ 2 / (js * (js + jf)) := by
  have hder : HasDerivAt (fun js ↦ du * jf * vt * log (1 + jf / js) + (1 - du) * vr * js) _ js :=
    (((((hasDerivAt_const _ jf).fun_div (hasDerivAt_id' _) (by positivity)).const_add 1).log (by positivity)).const_mul (du * jf * vt)).fun_add ((hasDerivAt_id' _).const_mul ((1 - du) * vr))
  rw [hder.deriv]
  field_simp
  ring

/-- For positive x, the current density ratio s = 2x/(1 + √(1 + 4x)) satisfies the stationarity condition s·(1 + s) = x. -/
theorem current_ratio_satisfies_stationarity_condition (x : ℝ) (hx : 0 < x) :
    2 * x / (1 + √(1 + 4 * x)) * (1 + 2 * x / (1 + √(1 + 4 * x))) = x := by
  grind

end MeanLossOfASchottkyRectifier
